import Mathlib

/-!
# Locating a blurred edge from electron counts when the signal level is unknown

An electron beam scans a window with an edge at its centre, x = 0. Counts form a Poisson process of density n₀[1 + C·h(x)], where n₀ is the signal level, C the contrast (0 < C < 2), h(x) = ½·erf(x/(√2·s)), and s the standard deviation of the Gaussian blur. The Fisher information on the edge position is n₀C²∫g²/(1 + C·h) dx, with h odd and g = h′ even. The symbol z stands for C·h(x) at a point x > 0.

Ls is the window length, and ls is the length 2√π·s. For low contrast, a window long compared with s, and unknown n₀, the Cramér–Rao bound on the variance of an unbiased position estimate is [ls/(N·C²)]·Ls²/(Ls − ls). The mean total count N = n₀·Ls is held fixed as the window varies.
-/

open Real

namespace LocatingABlurredEdgeFromElectron

/-- For positive z ≠ 1, the average of 1/(1 + z) and 1/(1 − z), the factors in the Fisher information integrand at x and −x, equals 1/(1 − z²). -/
theorem mirror_average_of_inverse_relative_count_density (z : ℝ) (hz : 0 < z) (hne : 1 - z ≠ 0) (hne1 : 1 - z ^ 2 ≠ 0) :
    (1 / (1 + z) + 1 / (1 - z)) / 2 = 1 / (1 - z ^ 2) := by
  field_simp
  ring

/-- For positive, unequal lengths Ls and ls, the factor Ls²/(Ls − ls) in the long-window variance bound has derivative Ls·(Ls − 2·ls)/(Ls − ls)² with respect to the window length Ls. -/
theorem derivative_of_window_factor_in_variance_bound (Ls ls : ℝ) (hLs : 0 < Ls) (hls : 0 < ls) (hne : Ls - ls ≠ 0) (hne1 : (Ls - ls) ^ 2 ≠ 0) :
    deriv (fun Ls ↦ Ls ^ 2 / (Ls - ls)) Ls = Ls * (Ls - 2 * ls) / (Ls - ls) ^ 2 := by
  have hder : HasDerivAt (fun Ls ↦ Ls ^ 2 / (Ls - ls)) _ Ls :=
    ((hasDerivAt_id' _).fun_pow 2).fun_div ((hasDerivAt_id' _).sub_const ls) hne
  rw [hder.deriv]
  ring

end LocatingABlurredEdgeFromElectron
